import Mathlib

/-!
# Surface stress and elastic strain in a free square wire

A free square wire of side d is strained by the surface stress f of its four side faces. Strains are measured from the stress-free bulk crystal; e is the strain along the wire, a and b those along the two side normals.

In the two balance theorems both lateral strains are equal. There e1 and a1 are the coefficients of 1/d in the axial and lateral strain, Ey is the bulk Young modulus along the wire and nu the Poisson ratio. Aa, Dl and Cc are second derivatives of the bulk energy per volume at zero strain: Aa by the axial strain, Dl by the common lateral strain, Cc by both.

The factor eta scales all strains together. For a cubic crystal with wire axis [110] and side normals [1-10] and [001], k11, k12, k44 are the elastic constants C₁₁, C₁₂, C₄₄, and n1 = ε₁₁ = ε₂₂, n12 = ε₁₂, b = ε₃₃ are the cubic-axis strains.
-/

open Real

namespace SurfaceStressAndElasticStrainIn

/-- The given strain coefficients e1 and a1 satisfy the axial balance of the free wire to first order in 1/d. The bulk axial stress they produce has the 1/d coefficient −4f. -/
theorem first_order_strains_satisfy_axial_balance (f Ey nu Dl Aa Cc a1 e1 : ℝ) (hf : 0 < f) (hEy : 0 < Ey) (hnu : 0 < nu) (hDl : 0 < Dl)
    (eAa : Aa = Ey + nu ^ 2 * Dl) (eCc : Cc = nu * Dl)
    (ea1 : a1 = (-4) * f * (Aa - Cc) / (Ey * Dl)) (ee1 : e1 = (-4) * f * (1 - nu) / Ey) :
    Aa * e1 + Cc * a1 = (-4) * f := by
  subst ee1 ea1 eCc eAa
  field_simp
  ring

/-- The same strain coefficients satisfy the lateral balance to first order in 1/d. The sum of the two bulk lateral stresses has the 1/d coefficient −4f. -/
theorem first_order_strains_satisfy_lateral_balance (f Ey nu Dl Cc Aa a1 e1 : ℝ) (hf : 0 < f) (hEy : 0 < Ey) (hnu : 0 < nu) (hDl : 0 < Dl)
    (eCc : Cc = nu * Dl) (eAa : Aa = Ey + nu ^ 2 * Dl)
    (ea1 : a1 = (-4) * f * (Aa - Cc) / (Ey * Dl)) (ee1 : e1 = (-4) * f * (1 - nu) / Ey) :
    Cc * e1 + Dl * a1 = (-4) * f := by
  subst ee1 ea1 eAa eCc
  field_simp
  ring

/-- For positive e, a and b, the factor that converts a wire's modulus from reference to relaxed dimensions has the derivative e − a − b with respect to eta at eta = 0. -/
theorem deriv_relaxed_dimension_factor_at_zero (e a b : ℝ) (he : 0 < e) (ha : 0 < a) (hb : 0 < b) (hne : (1 + 0 * a) * (1 + 0 * b) ≠ 0) :
    deriv (fun eta ↦ (1 + eta * e) / ((1 + eta * a) * (1 + eta * b))) 0 = e - a - b := by
  have hder : HasDerivAt (fun eta ↦ (1 + eta * e) / ((1 + eta * a) * (1 + eta * b))) _ 0 :=
    (((hasDerivAt_id' _).mul_const e).const_add 1).fun_div ((((hasDerivAt_id' _).mul_const a).const_add 1).fun_mul (((hasDerivAt_id' _).mul_const b).const_add 1)) (by positivity)
  rw [hder.deriv]
  ring

/-- The quadratic elastic energy per volume of a cubic crystal, written in cubic-axis strains, equals the given expression in the strains e, a and b of a [110] wire. -/
theorem cubic_elastic_energy_in_110_wire_strains (e a b k11 k12 k44 n1 n12 : ℝ) (he : 0 < e) (ha : 0 < a) (hb : 0 < b) (hk11 : 0 < k11)
    (hk12 : 0 < k12) (hk44 : 0 < k44) (en1 : n1 = (e + a) / 2) (en12 : n12 = (e - a) / 2) :
    k11 * (2 * n1 ^ 2 + b ^ 2) / 2 + k12 * (n1 ^ 2 + 2 * n1 * b) + 2 * k44 * n12 ^ 2 = (k11 + k12) * (e + a) ^ 2 / 4 + k44 * (e - a) ^ 2 / 2 + k11 * b ^ 2 / 2 + k12 * (e + a) * b := by
  subst en12 en1
  ring

end SurfaceStressAndElasticStrainIn
